import Mathlib

/-!
# The Treanor vibrational distribution: exchange balance and the position of its minimum

A gas of diatomic molecules exchanges single vibrational quanta, AB(x) + AB(w) ⇌ AB(x+1) + AB(w−1), with translation and rotation in equilibrium at the gas temperature g. Other processes are neglected. The level numbers x and w are treated as real, and energies are in kelvin. Level x lies at en = x·q − x(x−1)·a above level 0, where q is the energy of level 1 and a is the anharmonicity. The vibrational temperature u is defined so that level 1 has population exp(−q/u) relative to level 0. The parameters q, a, g, u are positive.

The theorems take the Treanor form lnP = −x·q/u + x(x−1)·a/g as given, where lnP is the logarithm of the population of level x relative to level 0. Further, lnf = lnP + en/g, and xs = 1/2 + q·g/(2·a·u) is the position of the continuous minimum.
-/

open Real

namespace TheTreanorVibrationalDistributionExchangeBalance

/-- For the Treanor distribution, the sum of lnf (log relative population plus level energy over gas temperature) over the levels x and w equals its sum over the levels x+1 and w−1. This is the balance condition of a single-quantum exchange in logarithmic form. -/
theorem treanor_satisfies_exchange_balance (x w q a g u en lnP lnf : ℝ) (hq : 0 < q) (ha : 0 < a) (hg : 0 < g) (hu : 0 < u)
    (een : en = x * q - x * (x - 1) * a) (elnP : lnP = (-x) * q / u + x * (x - 1) * a / g)
    (elnf : lnf = lnP + en / g) :
    lnf + ((-w) * q / u + w * (w - 1) * a / g + (w * q - w * (w - 1) * a) / g) = (-(x + 1)) * q / u + (x + 1) * (x + 1 - 1) * a / g + ((x + 1) * q - (x + 1) * (x + 1 - 1) * a) / g + ((-(w - 1)) * q / u + (w - 1) * (w - 1 - 1) * a / g + ((w - 1) * q - (w - 1) * (w - 1 - 1) * a) / g) := by
  subst elnf elnP een
  ring

/-- The exponent x·(q/g − q/u) of a geometric factor, added to the Boltzmann exponent −en/g at the gas temperature, equals the Treanor exponent lnP. -/
theorem geometric_times_boltzmann_exponent_eq_treanor (x q a g u en lnP : ℝ) (hq : 0 < q) (ha : 0 < a) (hg : 0 < g) (hu : 0 < u)
    (een : en = x * q - x * (x - 1) * a) (elnP : lnP = (-x) * q / u + x * (x - 1) * a / g) :
    x * (q / g - q / u) - en / g = lnP := by
  subst elnP een
  ring

/-- The logarithm of the relative Treanor population of level x equals (a/g)·((x − xs)² − xs²), a parabola in x with its vertex at xs. -/
theorem treanor_log_population_completed_square (x q a g u lnP xs : ℝ) (hq : 0 < q) (ha : 0 < a) (hg : 0 < g) (hu : 0 < u)
    (elnP : lnP = (-x) * q / u + x * (x - 1) * a / g)
    (exs : xs = 1 / 2 + q * g / (2 * a * u)) :
    lnP = a / g * ((x - xs) ^ 2 - xs ^ 2) := by
  subst exs elnP
  field_simp
  ring

/-- From level x to level x+1, the logarithm of the Treanor population changes by (2a/g)·(x + 1/2 − xs). -/
theorem treanor_log_ratio_of_neighbouring_levels (x q a g u lnP xs : ℝ) (hq : 0 < q) (ha : 0 < a) (hg : 0 < g) (hu : 0 < u)
    (elnP : lnP = (-x) * q / u + x * (x - 1) * a / g)
    (exs : xs = 1 / 2 + q * g / (2 * a * u)) :
    (-(x + 1)) * q / u + (x + 1) * (x + 1 - 1) * a / g - lnP = 2 * a / g * (x + 1 / 2 - xs) := by
  subst exs elnP
  field_simp
  ring

end TheTreanorVibrationalDistributionExchangeBalance
